import Mathlib

/-!
# Reflectance and temperature of a wafer from a pyrometer and a reflectometer

An opaque, specular wafer is viewed at normal incidence by a narrow-band pyrometer at wavelength λ, with no thermal radiation from the surroundings reflected into it. A linear reflectometer gives the signal w from the wafer and v from a reference mirror of reflectance m, so the wafer's reflectance is m·w/v. The standard uncertainties of m, w and v are a, b and d, and the errors are independent.

In the temperature formula the wafer's reflectance is r and its emissivity is 1 − r, by Kirchhoff's law. The pyrometer reading t is the temperature of a blackbody with the same spectral radiance as the wafer. With Wien's approximation, the wafer's true temperature is 1/(1/t + q·log(1 − r)), where q = λ/c₂, c₂ = hc/k_B and log is the natural logarithm.
-/

open Real

namespace ReflectanceAndTemperatureOfAWafer

/-- The first-order variance of the reflectance m·w/v, the sum of the squares of each partial derivative times its uncertainty, equals the squared reflectance times the sum of the squared relative uncertainties of m, w and v. -/
theorem reflectance_variance_eq_sq_mul_sum_relative_variances (m w v a b d : ℝ) (hm : 0 < m) (hw : 0 < w) (hv : 0 < v) (ha : 0 < a) (hb : 0 < b)
    (hd : 0 < d) :
    (deriv (fun m ↦ m * w / v) m * a) ^ 2 + (deriv (fun w ↦ m * w / v) w * b) ^ 2 + (deriv (fun v ↦ m * w / v) v * d) ^ 2 = (m * w / v) ^ 2 * ((a / m) ^ 2 + (b / w) ^ 2 + (d / v) ^ 2) := by
  have hder1 : HasDerivAt (fun m ↦ m * w / v) _ m :=
    ((hasDerivAt_id' _).mul_const w).div_const v
  have hder2 : HasDerivAt (fun w ↦ m * w / v) _ w :=
    ((hasDerivAt_id' _).const_mul m).div_const v
  have hder3 : HasDerivAt (fun v ↦ m * w / v) _ v :=
    (hasDerivAt_const _ (m * w)).fun_div (hasDerivAt_id' _) (by positivity)
  rw [hder1.deriv, hder2.deriv, hder3.deriv]
  field_simp
  ring

/-- At a fixed pyrometer reading, the derivative of the wafer's inferred temperature with respect to its reflectance r is q times the square of that temperature, divided by the emissivity 1 − r. -/
theorem deriv_temperature_wrt_reflectance (t q r : ℝ) (ht : 0 < t) (hq : 0 < q) (hr : 0 < r) (hne : 1 / t + q * log (1 - r) ≠ 0)
    (hne1 : 1 - r ≠ 0) :
    deriv (fun r ↦ 1 / (1 / t + q * log (1 - r))) r = q * (1 / (1 / t + q * log (1 - r))) ^ 2 / (1 - r) := by
  have hder : HasDerivAt (fun r ↦ 1 / (1 / t + q * log (1 - r))) _ r :=
    (hasDerivAt_const _ 1).fun_div (((((hasDerivAt_id' _).const_sub 1).log hne1).const_mul q).const_add (1 / t)) hne
  rw [hder.deriv]
  field_simp
  ring

end ReflectanceAndTemperatureOfAWafer
